import Mathlib

/-!
# Stresses in a radially stretched inner-diameter saw blade

An inner-diameter saw blade is a flat annulus of thickness z, with unstretched inner radius p (the load-free cutting edge) and clamping radius q. The clamp displaces the circle of radius q radially outward by w. The material is isotropic and linearly elastic, with Young's modulus Y and Poisson's ratio v, here taken positive. Strains are small and the blade is in plane stress, with tension positive.

Write Dn = (1 − v)q² + (1 + v)p² and A1 = Yqw/Dn, the mean of the radial and hoop stresses. At radius x the radial stress is sr = A1(1 − p²/x²) and the hoop stress is st = A1(1 + p²/x²). The minimum strain energy at given w is πzY(q² − p²)w²/Dn. The theorems take these expressions as given, with Dn ≠ 0, and prove identities for them.
-/

open Real

namespace StressesInARadiallyStretchedInner

/-- The radial and hoop stresses satisfy the radial force balance x · d(sr)/dx = st − sr at every radius x > 0. -/
theorem stresses_satisfy_radial_force_balance (x p q Y w v Dn A1 sr st : ℝ) (hx : 0 < x) (hp : 0 < p) (hq : 0 < q) (hY : 0 < Y)
    (hw : 0 < w) (hv : 0 < v) (hne : Dn ≠ 0) (hne1 : (1 - v) * q ^ 2 + (1 + v) * p ^ 2 ≠ 0)
    (eDn : Dn = (1 - v) * q ^ 2 + (1 + v) * p ^ 2) (eA1 : A1 = Y * q * w / Dn)
    (esr : sr = A1 * (1 - p ^ 2 / x ^ 2)) (est : st = A1 * (1 + p ^ 2 / x ^ 2)) :
    x * deriv (fun x ↦ Y * q * w / ((1 - v) * q ^ 2 + (1 + v) * p ^ 2) * (1 - p ^ 2 / x ^ 2)) x = st - sr := by
  subst est esr eA1 eDn
  have hder : HasDerivAt (fun x ↦ Y * q * w / ((1 - v) * q ^ 2 + (1 + v) * p ^ 2) * (1 - p ^ 2 / x ^ 2)) _ x :=
    (((hasDerivAt_const _ (p ^ 2)).fun_div ((hasDerivAt_id' _).fun_pow 2) (by positivity)).const_sub 1).const_mul (Y * q * w / ((1 - v) * q ^ 2 + (1 + v) * p ^ 2))
  rw [hder.deriv]
  field_simp
  ring

/-- The radial stress is zero at the cutting edge x = p. -/
theorem radial_stress_vanishes_at_cutting_edge (p q Y w v : ℝ) (hp : 0 < p) (hq : 0 < q) (hY : 0 < Y) (hw : 0 < w) (hv : 0 < v)
    (hne : (1 - v) * q ^ 2 + (1 + v) * p ^ 2 ≠ 0) :
    Y * q * w / ((1 - v) * q ^ 2 + (1 + v) * p ^ 2) * (1 - p ^ 2 / p ^ 2) = 0 := by
  field_simp
  ring

/-- The hoop stress at the cutting edge x = p equals 2Yqw/Dn. -/
theorem hoop_stress_at_cutting_edge (p q Y w v Dn : ℝ) (hp : 0 < p) (hq : 0 < q) (hY : 0 < Y) (hw : 0 < w) (hv : 0 < v)
    (hne : (1 - v) * q ^ 2 + (1 + v) * p ^ 2 ≠ 0) (hne1 : Dn ≠ 0)
    (eDn : Dn = (1 - v) * q ^ 2 + (1 + v) * p ^ 2) :
    Y * q * w / ((1 - v) * q ^ 2 + (1 + v) * p ^ 2) * (1 + p ^ 2 / p ^ 2) = 2 * Y * q * w / Dn := by
  subst eDn
  field_simp
  ring

/-- The derivative of the strain energy πzY(q² − p²)w²/Dn with respect to the clamp displacement w equals 2πqz times the radial stress at x = q, which is the radial force summed around the clamping circle. -/
theorem energy_derivative_eq_summed_clamp_force (p q Y w z v : ℝ) (hp : 0 < p) (hq : 0 < q) (hY : 0 < Y) (hw : 0 < w) (hz : 0 < z)
    (hv : 0 < v) (hne : (1 - v) * q ^ 2 + (1 + v) * p ^ 2 ≠ 0) :
    deriv (fun w ↦ π * z * Y * (q ^ 2 - p ^ 2) * w ^ 2 / ((1 - v) * q ^ 2 + (1 + v) * p ^ 2)) w = 2 * π * q * z * (Y * q * w / ((1 - v) * q ^ 2 + (1 + v) * p ^ 2) * (1 - p ^ 2 / q ^ 2)) := by
  have hder : HasDerivAt (fun w ↦ π * z * Y * (q ^ 2 - p ^ 2) * w ^ 2 / ((1 - v) * q ^ 2 + (1 + v) * p ^ 2)) _ w :=
    (((hasDerivAt_id' _).fun_pow 2).const_mul (π * z * Y * (q ^ 2 - p ^ 2))).div_const ((1 - v) * q ^ 2 + (1 + v) * p ^ 2)
  rw [hder.deriv]
  field_simp
  ring

/-- With the inner radius p set equal to the clamping radius q, the expression 2Yqw/Dn for the hoop stress at the edge equals Yw/q, the stress of a narrow ring under the strain w/q. -/
theorem edge_hoop_stress_eq_ring_stress_at_equal_radii (q Y w v : ℝ) (hq : 0 < q) (hY : 0 < Y) (hw : 0 < w) (hv : 0 < v)
    (hne : (1 - v) * q ^ 2 + (1 + v) * q ^ 2 ≠ 0) :
    2 * Y * q * w / ((1 - v) * q ^ 2 + (1 + v) * q ^ 2) = Y * w / q := by
  field_simp
  ring

/-- The square of the von Mises equivalent stress at radius x, sr² − sr·st + st², equals A1²(1 + 3p⁴/x⁴). -/
theorem von_mises_stress_squared (x p q Y w v Dn A1 sr st : ℝ) (hx : 0 < x) (hp : 0 < p) (hq : 0 < q) (hY : 0 < Y)
    (hw : 0 < w) (hv : 0 < v) (hne : Dn ≠ 0) (eDn : Dn = (1 - v) * q ^ 2 + (1 + v) * p ^ 2)
    (eA1 : A1 = Y * q * w / Dn) (esr : sr = A1 * (1 - p ^ 2 / x ^ 2))
    (est : st = A1 * (1 + p ^ 2 / x ^ 2)) :
    sr ^ 2 - sr * st + st ^ 2 = A1 ^ 2 * (1 + 3 * p ^ 4 / x ^ 4) := by
  subst est esr eA1 eDn
  ring

end StressesInARadiallyStretchedInner
